import Mathlib

/-!
# Comparator offset and delay in digital double sampling

A column converter digitises the reset level UR and the signal level US of a pixel and subtracts the results; the wanted quantity is UR − US. In each conversion a voltage ramp falls linearly from the start voltage U0, at the rate a1 (in volts per unit time, counted positive) for reset and a2 for signal. The comparator's decision level is the column voltage plus a static offset w, the same in both conversions. Its output toggles a delay d1 (reset) or d2 (signal) after the ramp has crossed this level. The measured times, taken as continuous, run from the start of each ramp to the toggle: (U0 − UR − w)/a1 + d1 and (U0 − US − w)/a2 + d2. Weighting means multiplying each time by the slope of its own ramp, a1 or a2, before subtraction.
-/

open Real

namespace ComparatorOffsetAndDelayInDigital

/-- The signal time weighted with its own ramp slope, minus the reset time weighted with its own, equals the wanted voltage difference UR − US plus the delay error a2·d2 − a1·d1. -/
theorem weighted_difference_eq_signal_add_delay_error (U0 UR US w a1 a2 d1 d2 : ℝ) (hU0 : 0 < U0) (hUR : 0 < UR) (hUS : 0 < US) (hw : 0 < w)
    (ha1 : 0 < a1) (ha2 : 0 < a2) (hd1 : 0 < d1) (hd2 : 0 < d2) :
    a2 * ((U0 - US - w) / a2 + d2) - a1 * ((U0 - UR - w) / a1 + d1) = UR - US + a2 * d2 - a1 * d1 := by
  field_simp
  ring

/-- The derivative of the weighted difference with respect to the comparator offset w is zero. -/
theorem deriv_weighted_difference_wrt_offset_eq_zero (U0 UR US w a1 a2 d1 d2 : ℝ) (hU0 : 0 < U0) (hUR : 0 < UR) (hUS : 0 < US) (hw : 0 < w)
    (ha1 : 0 < a1) (ha2 : 0 < a2) (hd1 : 0 < d1) (hd2 : 0 < d2) :
    deriv (fun w ↦ a2 * ((U0 - US - w) / a2 + d2) - a1 * ((U0 - UR - w) / a1 + d1)) w = 0 := by
  have hder : HasDerivAt (fun w ↦ a2 * ((U0 - US - w) / a2 + d2) - a1 * ((U0 - UR - w) / a1 + d1)) _ w :=
    (((((hasDerivAt_id' _).const_sub (U0 - US)).div_const a2).add_const d2).const_mul a2).fun_sub (((((hasDerivAt_id' _).const_sub (U0 - UR)).div_const a1).add_const d1).const_mul a1)
  rw [hder.deriv]
  field_simp
  ring

/-- The delay error a2·d2 − a1·d1 is the mean slope times the delay difference d2 − d1, plus the mean delay times the slope difference a2 − a1. -/
theorem delay_error_eq_delay_mismatch_add_slope_mismatch (a1 a2 d1 d2 : ℝ) (ha1 : 0 < a1) (ha2 : 0 < a2) (hd1 : 0 < d1) (hd2 : 0 < d2) :
    a2 * d2 - a1 * d1 = (a1 + a2) / 2 * (d2 - d1) + (d1 + d2) / 2 * (a2 - a1) := by
  ring

/-- If the measured times are subtracted first and the difference is converted with the signal slope a2 alone, the error relative to UR − US is (1 − a2/a1)·(U0 − UR − w) + a2·(d2 − d1). -/
theorem single_slope_conversion_error (U0 UR US w a1 a2 d1 d2 : ℝ) (hU0 : 0 < U0) (hUR : 0 < UR) (hUS : 0 < US) (hw : 0 < w)
    (ha1 : 0 < a1) (ha2 : 0 < a2) (hd1 : 0 < d1) (hd2 : 0 < d2) :
    a2 * ((U0 - US - w) / a2 + d2 - (U0 - UR - w) / a1 - d1) - (UR - US) = (1 - a2 / a1) * (U0 - UR - w) + a2 * (d2 - d1) := by
  field_simp
  ring

/-- The derivative with respect to the comparator offset w of the time difference converted with the signal slope a2 alone is a2/a1 − 1. -/
theorem deriv_single_slope_result_wrt_offset (U0 UR US w a1 a2 d1 d2 : ℝ) (hU0 : 0 < U0) (hUR : 0 < UR) (hUS : 0 < US) (hw : 0 < w)
    (ha1 : 0 < a1) (ha2 : 0 < a2) (hd1 : 0 < d1) (hd2 : 0 < d2) :
    deriv (fun w ↦ a2 * ((U0 - US - w) / a2 + d2 - (U0 - UR - w) / a1 - d1)) w = a2 / a1 - 1 := by
  have hder : HasDerivAt (fun w ↦ a2 * ((U0 - US - w) / a2 + d2 - (U0 - UR - w) / a1 - d1)) _ w :=
    ((((((hasDerivAt_id' _).const_sub (U0 - US)).div_const a2).add_const d2).fun_sub (((hasDerivAt_id' _).const_sub (U0 - UR)).div_const a1)).sub_const d1).const_mul a2
  rw [hder.deriv]
  field_simp
  ring

end ComparatorOffsetAndDelayInDigital
